import Mathlib

/-!
# Boundary conditions for the mean-delay profile of a word line with a resistive driver

A word line is modelled as a uniform RC line with total resistance R and total capacitance C. It starts uncharged, is open at one end, and is driven at the other by a voltage step through a resistance R_d. In the theorems, x is the distance from the driver divided by the line length, and z = R_d/R > 0. The uncharged fraction u of the voltage obeys a diffusion equation, with u = z·∂u/∂x at x = 0 and ∂u/∂x = 0 at x = 1. Its integral M(x) over the scaled time t/(RC) is the mean delay in units of RC and inherits these end conditions. The derivation gives M(x) = z + x − x²/2. The theorems check that this polynomial meets both end conditions; deriv is the derivative with respect to x.
-/

open Real

namespace BoundaryConditionsForTheMeanDelay

/-- At the driven end x = 0, the profile M(x) = z + x − x²/2 satisfies the resistive-driver condition M(0) = z·M′(0). -/
theorem mean_delay_profile_meets_driver_condition (z : ℝ) (hz : 0 < z) :
    z + 0 - 0 ^ 2 / 2 = z * deriv (fun x ↦ z + x - x ^ 2 / 2) 0 := by
  have hder : HasDerivAt (fun x ↦ z + x - x ^ 2 / 2) _ 0 :=
    ((hasDerivAt_id' _).const_add z).fun_sub (((hasDerivAt_id' _).fun_pow 2).div_const 2)
  rw [hder.deriv]
  ring

/-- At the open end x = 1, the profile M(x) = z + x − x²/2 has zero slope: M′(1) = 0. -/
theorem mean_delay_profile_has_zero_slope_at_open_end (z : ℝ) (hz : 0 < z) :
    deriv (fun x ↦ z + x - x ^ 2 / 2) 1 = 0 := by
  have hder : HasDerivAt (fun x ↦ z + x - x ^ 2 / 2) _ 1 :=
    ((hasDerivAt_id' _).const_add z).fun_sub (((hasDerivAt_id' _).fun_pow 2).div_const 2)
  rw [hder.deriv]
  ring

end BoundaryConditionsForTheMeanDelay
